import Mathlib

/-!
# Internal photoemission from a silicide into silicon at large Fermi energy

Light absorbed in a silicide makes hot holes, which can enter p-type silicon over a barrier p. The silicide has one parabolic hole band with Fermi energy E_F, and t = 1/E_F. Each absorbed photon of energy w makes one hole, whose energy x below the Fermi level on an electron energy diagram is uniformly distributed from 0 to w. Directions are isotropic, the interface is flat, transverse momentum is conserved and the effective mass is equal on both sides. Holes lose no energy before escape and get one attempt.

Y is the yield per absorbed photon, and the modified Fowler law is Y₀ = (w − p)²/(8 E_F w). In a Fowler plot, √(Y·photon energy) is drawn against photon energy. A straight line through its points at photon energies w and v has slope 1/√(8 E_app), which defines the apparent Fermi energy E_app.
-/

open Real

namespace InternalPhotoemissionFromASilicideInto

/-- The derivative of a hot hole's escape probability with respect to the inverse Fermi energy t, taken at t = 0, is a quarter of the hole's excess energy over the barrier, (x − p)/4. -/
theorem deriv_escape_probability_at_zero_inverse_fermi_energy (p x : ℝ) (hp : 0 < p) (hx : 0 < x) (hne : √(1 + x * 0) ≠ 0) :
    deriv (fun t ↦ (1 - √(1 + p * t) / √(1 + x * t)) / 2) 0 = (x - p) / 4 := by
  have hder : HasDerivAt (fun t ↦ (1 - √(1 + p * t) / √(1 + x * t)) / 2) _ 0 :=
    ((((((hasDerivAt_id' _).const_mul p).const_add 1).sqrt (by positivity)).fun_div ((((hasDerivAt_id' _).const_mul x).const_add 1).sqrt (by positivity)) (by positivity)).const_sub 1).div_const 2
  rw [hder.deriv]
  simp
  ring

/-- The derivative of the ratio Y/Y₀ with respect to the inverse Fermi energy t, taken at t = 0, is minus half the sum of barrier and photon energy, −(p + w)/2. -/
theorem deriv_yield_ratio_at_zero_inverse_fermi_energy (p w : ℝ) (hp : 0 < p) (hw : 0 < w) (hne : (√(1 + p * 0) + √(1 + w * 0)) ^ 2 ≠ 0) :
    deriv (fun t ↦ 4 / (√(1 + p * t) + √(1 + w * t)) ^ 2) 0 = (-(p + w)) / 2 := by
  have hder : HasDerivAt (fun t ↦ 4 / (√(1 + p * t) + √(1 + w * t)) ^ 2) _ 0 :=
    (hasDerivAt_const _ 4).fun_div ((((((hasDerivAt_id' _).const_mul p).const_add 1).sqrt (by positivity)).fun_add ((((hasDerivAt_id' _).const_mul w).const_add 1).sqrt (by positivity))).fun_pow 2) (by positivity)
  rw [hder.deriv]
  simp
  ring

/-- The derivative of the ratio E_app/E_F with respect to the inverse Fermi energy t, taken at t = 0, is the mean of the two photon energies, (v + w)/2. -/
theorem deriv_apparent_fermi_energy_ratio_at_zero_inverse_fermi_energy (w v : ℝ) (hw : 0 < w) (hv : 0 < v) :
    deriv (fun t ↦ (√(1 + v * t) + √(1 + w * t)) ^ 2 / 4) 0 = (v + w) / 2 := by
  have hder : HasDerivAt (fun t ↦ (√(1 + v * t) + √(1 + w * t)) ^ 2 / 4) _ 0 :=
    ((((((hasDerivAt_id' _).const_mul v).const_add 1).sqrt (by positivity)).fun_add ((((hasDerivAt_id' _).const_mul w).const_add 1).sqrt (by positivity))).fun_pow 2).div_const 4
  rw [hder.deriv]
  field_simp
  ring

end InternalPhotoemissionFromASilicideInto
